import Mathlib

/-!
# Slowly driven two-level systems: the Berry term of the quasienergy and the mixing angle

A two-level system with level splitting ħω₀ is driven periodically with coupling ħW, frequency ω and phase θ = ωt. In the theorems, w0 = ω₀ > 0, Wd = W > 0, w = ω and th = θ.

For a rotating field, H = ½ħω₀σz + ħW(σx cos θ + σy sin θ). Its exact upper quasienergy, defined modulo ħω, is taken as given: ε₊/ħ = ω/2 + ½√((ω₀ − ω)² + 4W²). The Berry phase of the upper instantaneous eigenstate is gB = γ₊ = −π(1 − ω₀/√(ω₀² + 4W²)).

For a linear drive, H = ½ħω₀σz + ħW cos θ σx = ½ħΩ(σz cos χ + σx sin χ). Here Om = Ω = √(ω₀² + 4W² cos²θ) is the instantaneous level splitting divided by ħ, and χ = arctan(2W cos θ/ω₀) is the mixing angle. The symbol anp stands for −2Wω₀ sin θ/Ω², the expression for dχ/dθ.
-/

open Real

namespace SlowlyDrivenTwoLevelSystemsThe

/-- For the rotating field, the derivative of the upper quasienergy ε₊/ħ with respect to the drive frequency ω at ω = 0 equals −γ₊/(2π), where γ₊ is the Berry phase of the upper level. -/
theorem rotating_field_quasienergy_slope_eq_neg_berry_phase_div_two_pi (w0 Wd gB : ℝ) (hw0 : 0 < w0) (hWd : 0 < Wd)
    (egB : gB = (-π) * (1 - w0 / √(w0 ^ 2 + 4 * Wd ^ 2))) :
    deriv (fun w ↦ w / 2 + √((w0 - w) ^ 2 + 4 * Wd ^ 2) / 2) 0 = (-gB) / (2 * π) := by
  subst egB
  have hder : HasDerivAt (fun w ↦ w / 2 + √((w0 - w) ^ 2 + 4 * Wd ^ 2) / 2) _ 0 :=
    ((hasDerivAt_id' _).div_const 2).fun_add ((((((hasDerivAt_id' _).const_sub w0).fun_pow 2).add_const (4 * Wd ^ 2)).sqrt (by positivity)).div_const 2)
  rw [hder.deriv]
  field_simp
  ring

/-- For the linear drive at a phase θ > 0, the derivative of the mixing angle χ = arctan(2W cos θ/ω₀) with respect to θ equals −2Wω₀ sin θ/Ω². -/
theorem linear_drive_mixing_angle_derivative (th w0 Wd Om anp : ℝ) (hth : 0 < th) (hw0 : 0 < w0) (hWd : 0 < Wd) (hne : Om ^ 2 ≠ 0)
    (eOm : Om = √(w0 ^ 2 + 4 * Wd ^ 2 * (cos th) ^ 2))
    (eanp : anp = (-2) * Wd * w0 * sin th / Om ^ 2) :
    deriv (fun th ↦ arctan (2 * Wd * cos th / w0)) th = anp := by
  subst eanp eOm
  have hder : HasDerivAt (fun th ↦ arctan (2 * Wd * cos th / w0)) _ th :=
    (((hasDerivAt_id' _).cos.const_mul (2 * Wd)).div_const w0).arctan
  rw [hder.deriv]
  field_simp
  rw [Real.sq_sqrt (by positivity)]
  ring

end SlowlyDrivenTwoLevelSystemsThe
